import Mathlib

/-!
# Trimethylaluminium on silica: surface kinetics and ligand balance

Trimethylaluminium gas reacts irreversibly with independent silica surface cells, each starting with one silanol and one siloxane bridge. Exchange at the silanol (rate k_h) releases methane, and dissociation (rate k_b) opens the bridge. In ring closure (rate k_r), the aluminium that opened the bridge reacts with the cell's intact silanol. The rates are constant; x = k_h/k_b, y = k_r/k_b and s = k_b·t at time t. A cell is unreacted with probability exp(−(1 + x)s), has only its silanol reacted with probability PAsym, and only its bridge opened with probability PBsym.

For a general precursor MLₙ, n is the number of ligands L per metal atom M. Per area, u1 counts gas exchanges with hydroxyls, u2 bridge dissociations, and u3 later exchanges between adsorbed metal and hydroxyls. The surface initially carries no L. Each exchange consumes one hydroxyl and releases one HL.
-/

open Real

namespace TrimethylaluminiumOnSilicaSurfaceKineticsAnd

/-- The expression for the probability that only the silanol has reacted satisfies its rate equation: gain from unreacted cells by gas exchange, minus loss by bridge dissociation. -/
theorem silanol_reacted_probability_satisfies_rate_equation (x s PAsym : ℝ) (hx : 0 < x) (hs : 0 < s)
    (ePAsym : PAsym = exp (-s) - exp ((-(1 + x)) * s)) :
    deriv (fun s ↦ exp (-s) - exp ((-(1 + x)) * s)) s = x * exp ((-(1 + x)) * s) - PAsym := by
  subst ePAsym
  have hder : HasDerivAt (fun s ↦ exp (-s) - exp ((-(1 + x)) * s)) _ s :=
    (hasDerivAt_id' _).fun_neg.exp.fun_sub ((hasDerivAt_id' _).const_mul (-(1 + x))).exp
  rw [hder.deriv]
  ring

/-- For y ≠ 1, the expression for the probability that only the bridge has been opened satisfies its rate equation: gain from unreacted cells, minus loss by gas exchange and ring closure. -/
theorem bridge_opened_probability_satisfies_rate_equation (x y s PBsym : ℝ) (hx : 0 < x) (hy : 0 < y) (hs : 0 < s) (hne : y - 1 ≠ 0)
    (ePBsym : PBsym = (exp ((-(1 + x)) * s) - exp ((-(x + y)) * s)) / (y - 1)) :
    deriv (fun s ↦ (exp ((-(1 + x)) * s) - exp ((-(x + y)) * s)) / (y - 1)) s = exp ((-(1 + x)) * s) - (x + y) * PBsym := by
  subst ePBsym
  have hder : HasDerivAt (fun s ↦ (exp ((-(1 + x)) * s) - exp ((-(x + y)) * s)) / (y - 1)) _ s :=
    (((hasDerivAt_id' _).const_mul (-(1 + x))).exp.fun_sub ((hasDerivAt_id' _).const_mul (-(x + y))).exp).div_const (y - 1)
  rw [hder.deriv]
  field_simp
  ring

/-- For y ≠ 1, the expression for the probability of a ring-closed cell has the derivative y · PBsym with respect to s, which is the rate of ring closure. -/
theorem ring_closed_probability_satisfies_rate_equation (x y s PBsym : ℝ) (hx : 0 < x) (hy : 0 < y) (hs : 0 < s) (hne : y - 1 ≠ 0)
    (ePBsym : PBsym = (exp ((-(1 + x)) * s) - exp ((-(x + y)) * s)) / (y - 1)) :
    deriv (fun s ↦ y / (y - 1) * ((1 - exp ((-(1 + x)) * s)) / (1 + x) - (1 - exp ((-(x + y)) * s)) / (x + y))) s = y * PBsym := by
  subst ePBsym
  have hder : HasDerivAt (fun s ↦ y / (y - 1) * ((1 - exp ((-(1 + x)) * s)) / (1 + x) - (1 - exp ((-(x + y)) * s)) / (x + y))) _ s :=
    (((((hasDerivAt_id' _).const_mul (-(1 + x))).exp.const_sub 1).div_const (1 + x)).fun_sub ((((hasDerivAt_id' _).const_mul (-(x + y))).exp.const_sub 1).div_const (x + y))).const_mul (y / (y - 1))
  rw [hder.deriv]
  field_simp

/-- The ligands remaining on the surface plus the hydroxyls consumed, divided by the number of ligands per metal atom in the precursor, equal the metal uptake u1 + u2. -/
theorem metal_uptake_from_ligands_and_consumed_hydroxyls (n u1 u2 u3 : ℝ) (hn : 0 < n) (hu1 : 0 < u1) (hu2 : 0 < u2) (hu3 : 0 < u3) :
    ((n - 1) * u1 + n * u2 - u3 + u1 + u3) / n = u1 + u2 := by
  field_simp
  ring

end TrimethylaluminiumOnSilicaSurfaceKineticsAnd
